import Mathlib

/-!
# Energy denominators in the second-order Bloch and des Cloizeaux effective Hamiltonians

A Hermitian Hamiltonian H in an orthonormal basis is reduced to model orbitals i, j by eliminating outer orbitals k. An example is a hole on a Cu–O–Cu bridge, with copper model orbitals and an outer oxygen orbital. The real numbers ei, ej and ek are the diagonal energies Hᵢᵢ, Hⱼⱼ and Hₖₖ, with ei ≠ ek and ej ≠ ek. Off-diagonal elements count as first order.

At second order, orbital k contributes HᵢₖHₖⱼ/(ej − ek) to the ij element of the Bloch effective Hamiltonian. Symmetric orthogonalisation of the projected eigenvectors gives the Hermitian des Cloizeaux Hamiltonian and adds HᵢₖHₖⱼ(ej − ei)/(2(ei − ek)(ej − ek)). These expressions are taken as given. The theorems prove the algebraic identities that combine the factors multiplying HᵢₖHₖⱼ.
-/

open Real

namespace EnergyDenominatorsInTheSecondOrder

/-- The difference ej − ei of the model levels, divided by the product of their nonzero gaps ei − ek and ej − ek to the outer level, equals 1/(ei − ek) − 1/(ej − ek). -/
theorem level_difference_over_gap_product_eq_difference_of_inverse_gaps (ei ej ek : ℝ) (hne : (ei - ek) * (ej - ek) ≠ 0) (hne1 : ei - ek ≠ 0)
    (hne2 : ej - ek ≠ 0) :
    (ej - ei) / ((ei - ek) * (ej - ek)) = 1 / (ei - ek) - 1 / (ej - ek) := by
  field_simp
  ring

/-- For nonzero gaps, the Bloch factor 1/(ej − ek) plus the orthogonalisation correction (ej − ei)/(2(ei − ek)(ej − ek)) equals the arithmetic mean of the inverse gaps 1/(ei − ek) and 1/(ej − ek). -/
theorem bloch_factor_plus_correction_eq_mean_of_inverse_gaps (ei ej ek : ℝ) (hne : ej - ek ≠ 0) (hne1 : 2 * (ei - ek) * (ej - ek) ≠ 0)
    (hne2 : ei - ek ≠ 0) :
    1 / (ej - ek) + (ej - ei) / (2 * (ei - ek) * (ej - ek)) = (1 / (ei - ek) + 1 / (ej - ek)) / 2 := by
  field_simp
  ring

end EnergyDenominatorsInTheSecondOrder
